import Mathlib

/-!
# Shear lag in a stretched tape under a rigid die

A row of rigid dies is bonded by an adhesive to a tape pulled at its ends. The model is one-dimensional, static and linear elastic, and the adhesive carries only shear. Ls is the length of a die, es is the tape strain in the gaps, and x is the position measured from the die centre. ls is the shear-lag length √(Eₜhₜhₐ/Gₐ), with Eₜ, hₜ the tape's tensile modulus and thickness and Gₐ, hₐ the adhesive's shear modulus and thickness. aa stands for Ls/(2·ls). Ls, ls and es are positive.

The shear displacement s is the tape displacement minus the die displacement, so ds/dx is the tape strain. Force balance gives d²s/dx² = s/ls², with ds/dx = es at both die edges. The theorems take the solution s(x) = es·ls·sinh(x/ls)/cosh(Ls/(2·ls)) as given and evaluate it and its derivative.
-/

open Real

namespace ShearLagInAStretchedTape

/-- At the right edge of the die, x = Ls/2, the tape strain ds/dx equals the gap strain es. -/
theorem tape_strain_at_right_edge_eq_gap_strain (Ls ls es : ℝ) (hLs : 0 < Ls) (hls : 0 < ls) (hes : 0 < es) :
    deriv (fun x ↦ es * ls * sinh (x / ls) / cosh (Ls / (2 * ls))) (Ls / 2) = es := by
  have hder : HasDerivAt (fun x ↦ es * ls * sinh (x / ls) / cosh (Ls / (2 * ls))) _ (Ls / 2) :=
    (((hasDerivAt_id' _).div_const ls).sinh.const_mul (es * ls)).div_const (cosh (Ls / (2 * ls)))
  rw [hder.deriv]
  field_simp

/-- At the left edge of the die, x = −Ls/2, the tape strain ds/dx equals the gap strain es. -/
theorem tape_strain_at_left_edge_eq_gap_strain (Ls ls es : ℝ) (hLs : 0 < Ls) (hls : 0 < ls) (hes : 0 < es) :
    deriv (fun x ↦ es * ls * sinh (x / ls) / cosh (Ls / (2 * ls))) ((-Ls) / 2) = es := by
  have hder : HasDerivAt (fun x ↦ es * ls * sinh (x / ls) / cosh (Ls / (2 * ls))) _ ((-Ls) / 2) :=
    (((hasDerivAt_id' _).div_const ls).sinh.const_mul (es * ls)).div_const (cosh (Ls / (2 * ls)))
  rw [hder.deriv]
  simp only [Real.sinh_eq, Real.cosh_eq, Real.tanh_eq_sinh_div_cosh]
  field_simp
  ring

/-- For x > 0, the derivative ds/dx, which under the die is the tape strain, equals es·cosh(x/ls)/cosh(aa). -/
theorem tape_strain_right_of_centre_eq_cosh_profile (x Ls ls es aa : ℝ) (hx : 0 < x) (hLs : 0 < Ls) (hls : 0 < ls) (hes : 0 < es)
    (eaa : aa = Ls / (2 * ls)) :
    deriv (fun x ↦ es * ls * sinh (x / ls) / cosh (Ls / (2 * ls))) x = es * cosh (x / ls) / cosh aa := by
  subst eaa
  have hder : HasDerivAt (fun x ↦ es * ls * sinh (x / ls) / cosh (Ls / (2 * ls))) _ x :=
    (((hasDerivAt_id' _).div_const ls).sinh.const_mul (es * ls)).div_const (cosh (Ls / (2 * ls)))
  rw [hder.deriv]
  field_simp

/-- At the right edge of the die, x = Ls/2, the shear displacement equals es·ls·tanh(aa). -/
theorem shear_displacement_at_right_edge (Ls ls es aa : ℝ) (hLs : 0 < Ls) (hls : 0 < ls) (hes : 0 < es) (eaa : aa = Ls / (2 * ls)) :
    es * ls * sinh (Ls / 2 / ls) / cosh (Ls / (2 * ls)) = es * ls * tanh aa := by
  subst eaa
  rw [Real.tanh_eq_sinh_div_cosh]
  field_simp

/-- At the left edge of the die, x = −Ls/2, the shear displacement equals −es·ls·tanh(aa). -/
theorem shear_displacement_at_left_edge (Ls ls es aa : ℝ) (hLs : 0 < Ls) (hls : 0 < ls) (hes : 0 < es) (eaa : aa = Ls / (2 * ls)) :
    es * ls * sinh ((-Ls) / 2 / ls) / cosh (Ls / (2 * ls)) = (-es) * ls * tanh aa := by
  subst eaa
  simp only [Real.sinh_eq, Real.cosh_eq, Real.tanh_eq_sinh_div_cosh]
  field_simp
  ring

end ShearLagInAStretchedTape
